import Mathlib

/-!
# Heated film on a substrate: two derivatives of the Laplace-transformed temperature

A film fills 0 < x < dd on a semi-infinite substrate and is heated uniformly from time zero with constant power qq per unit area. Heat flows by Fourier's law with constant coefficients. The free surface x = 0 is insulated; temperature and heat flux are continuous at the interface.

The film has thickness dd, conductivity kk and volumetric heat capacity cc; bb is the substrate's effusivity. With p the Laplace variable conjugate to time, the film's transformed temperature rise, taken as given, is

θ(x,p) = qq/(cc·dd·p²) · [1 − cosh(x√(p·cc/kk))/(cosh u + B sinh u)].

Here u = dd·√(p·cc/kk), and B = √(kk·cc)/bb is the ratio of film to substrate effusivity. At the free surface the bracket equals 1 − 1/(cosh u + B sinh u).
-/

open Real

namespace HeatedFilmOnASubstrateTwo

/-- For positive parameters, the derivative of the transformed temperature rise θ(x,p) with respect to x vanishes at x = 0, as the insulated free surface requires. -/
theorem transformed_temperature_slope_zero_at_free_surface (p dd kk cc qq bb : ℝ) (hp : 0 < p) (hdd : 0 < dd) (hkk : 0 < kk) (hcc : 0 < cc)
    (hqq : 0 < qq) (hbb : 0 < bb) :
    deriv (fun x ↦ qq / (cc * dd * p ^ 2) * (1 - cosh (x * √(p * cc / kk)) / (cosh (dd * √(p * cc / kk)) + √(kk * cc) / bb * sinh (dd * √(p * cc / kk))))) 0 = 0 := by
  have hder : HasDerivAt (fun x ↦ qq / (cc * dd * p ^ 2) * (1 - cosh (x * √(p * cc / kk)) / (cosh (dd * √(p * cc / kk)) + √(kk * cc) / bb * sinh (dd * √(p * cc / kk))))) _ 0 :=
    ((((hasDerivAt_id' _).mul_const (√(p * cc / kk))).cosh.div_const (cosh (dd * √(p * cc / kk)) + √(kk * cc) / bb * sinh (dd * √(p * cc / kk)))).const_sub 1).const_mul (qq / (cc * dd * p ^ 2))
  rw [hder.deriv]
  norm_num

/-- For a positive effusivity ratio B, the free-surface factor 1 − 1/(cosh u + B sinh u) has derivative B with respect to u at u = 0. -/
theorem surface_factor_slope_at_zero_eq_effusivity_ratio (B : ℝ) (hB : 0 < B) (hne : cosh 0 + B * sinh 0 ≠ 0) :
    deriv (fun u ↦ 1 - 1 / (cosh u + B * sinh u)) 0 = B := by
  have hder : HasDerivAt (fun u ↦ 1 - 1 / (cosh u + B * sinh u)) _ 0 :=
    ((hasDerivAt_const _ 1).fun_div ((hasDerivAt_id' _).cosh.fun_add ((hasDerivAt_id' _).sinh.const_mul B)) (by positivity)).const_sub 1
  rw [hder.deriv]
  norm_num

end HeatedFilmOnASubstrateTwo
